import Mathlib

/-!
# Signal decay across capacitively coupled bitlines

In an open memory array, infinitely many identical parallel bitlines float after the wordline has connected one cell to each. Every bitline has capacitance C₀, including its cell, to nodes of fixed potential, and capacitance C_c to each of its two nearest neighbours. It couples to no other bitline, and no charge leaks. Charge is injected on a single bitline, and the signal is the resulting change of a bitline's potential from its precharge value.

The symbol x is the ratio C_c/C₀. The symbol rx is the decay ratio: the signal on a bitline divided by the signal on the adjacent bitline one step closer to the charged one. It enters through its closed form in x.
-/

open Real

namespace SignalDecayAcrossCapacitivelyCoupledBitlines

/-- The decay ratio satisfies the charge balance of a bitline that receives no charge: the sum of rx and its reciprocal is 2 + 1/x. -/
theorem decay_ratio_add_inv_eq (x rx : ℝ) (hx : 0 < x) (hne : rx ≠ 0) (erx : rx = (1 + 2 * x - √(1 + 4 * x)) / (2 * x)) :
    rx + 1 / rx = 2 + 1 / x := by
  subst erx
  grind

/-- On the charged bitline, the injected charge per unit signal, in units of C₀, is 1 + 2x − 2x·rx. It equals √(1 + 4x). -/
theorem charge_per_signal_eq_sqrt (x rx : ℝ) (hx : 0 < x) (erx : rx = (1 + 2 * x - √(1 + 4 * x)) / (2 * x)) :
    1 + 2 * x - 2 * x * rx = √(1 + 4 * x) := by
  subst erx
  field_simp
  ring

/-- The sum of the signals on all bitlines, divided by the signal on the charged one, is (1 + rx)/(1 − rx). This ratio equals √(1 + 4x). -/
theorem total_signal_ratio_eq_sqrt (x rx : ℝ) (hx : 0 < x) (hne : 1 - rx ≠ 0)
    (erx : rx = (1 + 2 * x - √(1 + 4 * x)) / (2 * x)) :
    (1 + rx) / (1 - rx) = √(1 + 4 * x) := by
  subst erx
  grind

end SignalDecayAcrossCapacitivelyCoupledBitlines
